import Mathlib

/-!
# Silicidation and nitridation limits for a metal nitride on silicon

A metal nitride MN lies on silicon under ideal nitrogen gas, a large reservoir at partial pressure ps. Two reactions can occur: silicidation, MN + 2 Si = MSi₂ + ½ N₂, and nitridation, 3 Si + 2 N₂ = Si₃N₄. All solids are pure.

Initially there are a moles of MN, b of Si and n of N₂; later x moles of MSi₂ and y of Si₃N₄ have formed. gMN, gSi, gMS, gSN and gN are the molar Gibbs energies of MN, Si, MSi₂, Si₃N₄ and N₂, the last at standard pressure pz. Rs is the gas constant, Ts the temperature.

H1 and S1 are the standard reaction enthalpy and entropy of silicidation per mole of MN, Hf and Sf those of nitridation per mole of Si₃N₄, all taken as independent of temperature. At its limiting nitrogen pressure, a reaction has zero Gibbs energy.
-/

open Real

namespace SilicidationAndNitridationLimitsForA

/-- The derivative of the total Gibbs energy of solids and gas with respect to the amount of MSi₂, at a fixed amount of Si₃N₄, is the standard Gibbs energy of silicidation plus (RT/2) ln(p/p₀). Here p is the nitrogen partial pressure and p₀ the standard pressure. -/
theorem deriv_total_gibbs_energy_wrt_silicide_amount (ps pz Rs Ts x y a b n gMN gSi gMS gSN gN : ℝ) (hps : 0 < ps) (hpz : 0 < pz)
    (hRs : 0 < Rs) (hTs : 0 < Ts) :
    deriv (fun x ↦ (a - x) * gMN + (b - 2 * x - 3 * y) * gSi + x * gMS + y * gSN + (n + x / 2 - 2 * y) * (gN + Rs * Ts * log (ps / pz))) x = gMS + gN / 2 - gMN - 2 * gSi + Rs * Ts * log (ps / pz) / 2 := by
  have hder : HasDerivAt (fun x ↦ (a - x) * gMN + (b - 2 * x - 3 * y) * gSi + x * gMS + y * gSN + (n + x / 2 - 2 * y) * (gN + Rs * Ts * log (ps / pz))) _ x :=
    ((((((hasDerivAt_id' _).const_sub a).mul_const gMN).fun_add (((((hasDerivAt_id' _).const_mul 2).const_sub b).sub_const (3 * y)).mul_const gSi)).fun_add ((hasDerivAt_id' _).mul_const gMS)).add_const (y * gSN)).fun_add (((((hasDerivAt_id' _).div_const 2).const_add n).sub_const (2 * y)).mul_const (gN + Rs * Ts * log (ps / pz)))
  rw [hder.deriv]
  ring

/-- The logarithm of the limiting nitrogen pressure for silicidation, relative to standard pressure, has the temperature derivative 2H₁/(RT²), where H₁ is the reaction enthalpy per mole of MN. -/
theorem deriv_log_silicidation_limit_pressure_wrt_temperature (Rs Ts H1 S1 : ℝ) (hRs : 0 < Rs) (hTs : 0 < Ts) :
    deriv (fun Ts ↦ (-2) * (H1 - Ts * S1) / (Rs * Ts)) Ts = 2 * H1 / (Rs * Ts ^ 2) := by
  have hder : HasDerivAt (fun Ts ↦ (-2) * (H1 - Ts * S1) / (Rs * Ts)) _ Ts :=
    ((((hasDerivAt_id' _).mul_const S1).const_sub H1).const_mul (-2)).fun_div ((hasDerivAt_id' _).const_mul Rs) (by positivity)
  rw [hder.deriv]
  field_simp
  ring

/-- The logarithm of the limiting nitrogen pressure for nitridation, relative to standard pressure, has the temperature derivative −H_f/(2RT²), where H_f is the reaction enthalpy per mole of Si₃N₄. -/
theorem deriv_log_nitridation_limit_pressure_wrt_temperature (Rs Ts Hf Sf : ℝ) (hRs : 0 < Rs) (hTs : 0 < Ts) :
    deriv (fun Ts ↦ (Hf - Ts * Sf) / (2 * Rs * Ts)) Ts = (-Hf) / (2 * Rs * Ts ^ 2) := by
  have hder : HasDerivAt (fun Ts ↦ (Hf - Ts * Sf) / (2 * Rs * Ts)) _ Ts :=
    (((hasDerivAt_id' _).mul_const Sf).const_sub Hf).fun_div ((hasDerivAt_id' _).const_mul (2 * Rs)) (by positivity)
  rw [hder.deriv]
  field_simp
  ring

end SilicidationAndNitridationLimitsForA
